import Mathlib

/-!
# Grain-boundary barriers of a polycrystalline film under a voltage

Electrons trapped at a planar grain boundary raise an energy barrier for the free electrons. The premises are uniform, fully ionized donors, a trapped charge independent of voltage, and the depletion approximation. Here qx is the elementary charge, Ex is the barrier energy at zero voltage, and Vx is the potential of the right-hand grain relative to the left-hand grain. All three are positive, and the model applies for qx·Vx < 4·Ex.

Because the trapped charge is fixed, the depletion widths on the left and right are W(1 − δ) and W(1 + δ), where W is the width on each side at zero voltage. Poisson's equation then gives the barriers Ex·(1 − δ)², seen from the left, and Ex·(1 + δ)², seen from the right. The theorems are algebraic identities for these expressions with δ = qx·Vx/(4·Ex).
-/

open Real

namespace GrainBoundaryBarriersOfAPolycrystalline

/-- With δ = qx·Vx/(4·Ex), the barrier seen from the right, Ex·(1 + δ)², exceeds the barrier seen from the left, Ex·(1 − δ)², by exactly qx·Vx. -/
theorem barrier_difference_eq_charge_times_voltage (qx Ex Vx : ℝ) (hqx : 0 < qx) (hEx : 0 < Ex) (hVx : 0 < Vx) :
    Ex * (1 + qx * Vx / (4 * Ex)) ^ 2 - Ex * (1 - qx * Vx / (4 * Ex)) ^ 2 = qx * Vx := by
  field_simp
  ring

/-- With δ = qx·Vx/(4·Ex), the barrier seen from the left, Ex·(1 − δ)², equals the zero-voltage barrier Ex minus qx·Vx/2 plus the quadratic term (qx·Vx)²/(16·Ex). -/
theorem left_barrier_quadratic_in_voltage (qx Ex Vx : ℝ) (hqx : 0 < qx) (hEx : 0 < Ex) (hVx : 0 < Vx) :
    Ex * (1 - qx * Vx / (4 * Ex)) ^ 2 = Ex - qx * Vx / 2 + (qx * Vx) ^ 2 / (16 * Ex) := by
  field_simp
  ring

end GrainBoundaryBarriersOfAPolycrystalline
